import Mathlib

/-!
# Branch probabilities and e/f splitting in bands of a linear molecule with a Π state

A linear molecule in a Σ⁺ electronic state changes vibrational state; centrifugal distortion is neglected. j is the lower rotational quantum number J; P, Q, R mean J′−J = −1, 0, +1. Parallel bands keep the vibrational angular momentum l; pP, pQ, pR are the probabilities of these J′ on coupling |J,l⟩ to a unit angular momentum S in |1,0⟩.

Π levels (|l|=1) have wavenumbers B[J(J+1)−1] ∓ qJ(J+1)/2 (− for parity label e, + for f); Σ⁺ levels, all e, have BJ(J+1). Bu, qu are the upper, Bl, ql the lower B, q. Only Q lines switch e/f. nu is the vibrational wavenumber difference including the Π levels' constants −B. Pj, Qj, Rj are Π←Σ⁺ line wavenumbers; Qe, Qf, Rf are Π–Π line wavenumbers, labelled by lower level. The probability and line formulas are assumed, with j, l, nu, Bu, Bl, qu, ql positive.
-/

open Real

namespace BranchProbabilitiesAndEFSplitting

/-- In a parallel band the P, Q and R probabilities (J²−l²)/[J(2J+1)], l²/[J(J+1)] and [(J+1)²−l²]/[(J+1)(2J+1)] sum to one. -/
theorem parallel_branch_probabilities_sum_to_one (j l pP pQ pR : ℝ) (hj : 0 < j) (hl : 0 < l)
    (epP : pP = (j ^ 2 - l ^ 2) / (j * (2 * j + 1))) (epQ : pQ = l ^ 2 / (j * (j + 1)))
    (epR : pR = ((j + 1) ^ 2 - l ^ 2) / ((j + 1) * (2 * j + 1))) :
    pP + pQ + pR = 1 := by
  subst epR epQ epP
  field_simp
  ring

/-- The eigenvalues 2J, −2 and −2(J+1) of the coupling operator 2 J·S, weighted with the parallel-band probabilities pR, pQ and pP respectively, have mean zero. -/
theorem parallel_coupling_mean_vanishes (j l pP pQ pR : ℝ) (hj : 0 < j) (hl : 0 < l)
    (epP : pP = (j ^ 2 - l ^ 2) / (j * (2 * j + 1))) (epQ : pQ = l ^ 2 / (j * (j + 1)))
    (epR : pR = ((j + 1) ^ 2 - l ^ 2) / ((j + 1) * (2 * j + 1))) :
    2 * j * pR - 2 * pQ - 2 * (j + 1) * pP = 0 := by
  subst epR epQ epP
  field_simp
  ring

/-- The squares of the eigenvalues 2J, −2 and −2(J+1) of 2 J·S, weighted with the parallel-band probabilities pR, pQ and pP respectively, have mean 4[J(J+1) − l²]. -/
theorem parallel_coupling_mean_square (j l pP pQ pR : ℝ) (hj : 0 < j) (hl : 0 < l)
    (epP : pP = (j ^ 2 - l ^ 2) / (j * (2 * j + 1))) (epQ : pQ = l ^ 2 / (j * (j + 1)))
    (epR : pR = ((j + 1) ^ 2 - l ^ 2) / ((j + 1) * (2 * j + 1))) :
    4 * j ^ 2 * pR + 4 * pQ + 4 * (j + 1) ^ 2 * pP = 4 * (j * (j + 1) - l ^ 2) := by
  subst epR epQ epP
  field_simp
  ring

/-- In a Π←Σ⁺ band the combination defect [Q(J+1) − P(J+1)] − [R(J) − Q(J)] equals 2·qu·(J+1)². -/
theorem pi_sigma_combination_defect (j nu Bu Bl qu Qj Rj : ℝ) (hj : 0 < j) (hnu : 0 < nu) (hBu : 0 < Bu) (hBl : 0 < Bl)
    (hqu : 0 < qu) (eQj : Qj = nu + (Bu + qu / 2 - Bl) * j * (j + 1))
    (eRj : Rj = nu + (Bu - qu / 2) * (j + 1) * (j + 2) - Bl * j * (j + 1)) :
    nu + (Bu + qu / 2 - Bl) * (j + 1) * (j + 1 + 1) - (nu + (Bu - qu / 2) * (j + 1) * (j + 1 - 1) - Bl * (j + 1) * (j + 1 + 1)) - Rj + Qj = 2 * qu * (j + 1) ^ 2 := by
  subst eRj eQj
  ring

/-- In a Π–Π band the combination defect [Q(J+1) − P(J+1)] − [R(J) − Q(J)], with all four lines starting from lower f levels, equals −2·qu·(J+1)². -/
theorem pi_pi_combination_defect_from_f_levels (j nu Bu Bl qu ql Qf Rf : ℝ) (hj : 0 < j) (hnu : 0 < nu) (hBu : 0 < Bu) (hBl : 0 < Bl)
    (hqu : 0 < qu) (hql : 0 < ql)
    (eQf : Qf = nu + (Bu - qu / 2) * j * (j + 1) - (Bl + ql / 2) * j * (j + 1))
    (eRf : Rf = nu + (Bu + qu / 2) * (j + 1) * (j + 2) - (Bl + ql / 2) * j * (j + 1)) :
    nu + (Bu - qu / 2) * (j + 1) * (j + 1 + 1) - (Bl + ql / 2) * (j + 1) * (j + 1 + 1) - (nu + (Bu + qu / 2) * (j + 1) * (j + 1 - 1) - (Bl + ql / 2) * (j + 1) * (j + 1 + 1)) - Rf + Qf = (-2) * qu * (j + 1) ^ 2 := by
  subst eRf eQf
  ring

end BranchProbabilitiesAndEFSplitting
